import Mathlib

/-!
# Hückel characteristic polynomials of 1,2- and 1,4-divinylbenzene

We treat 1,2-divinylbenzene (S) and 1,4-divinylbenzene (T) in the Hückel model, with equal Coulomb integrals α and equal resonance integrals β. Each isomer joins two copies of the carbon chain 1–2–3–4–5: S by bonds 3–3′ and 5–5′, T by 3–5′ and 5–3′.

The real number x is the variable of the characteristic polynomials det(x·1 − H), H being the adjacency matrix; a zero x gives the orbital energy α + xβ. PA5 is the chain's polynomial; Pr5, Ps5 and Prs5 are those with atom 3, atom 5, and both deleted. Q5 is the (3,5) cofactor of the chain's x·1 − H. PolyS and PolyT are the isomers' polynomials. FSp and FTp are their factors for orbitals even under exchange of the copies, FSm and FTm those for odd orbitals. The explicit forms of these polynomials enter as hypotheses.
-/

open Real

namespace HCkelCharacteristicPolynomialsOfAnd

/-- The polynomials x⁶ and (x² − 1)³ differ by 3(x² − 1/2)² + 1/4. -/
theorem sextic_difference_eq_square_plus_quarter (x : ℝ) :
    x ^ 6 - (x ^ 2 - 1) ^ 3 = 3 * (x ^ 2 - 1 / 2) ^ 2 + 1 / 4 := by
  ring

/-- The polynomials of the five-atom chain with linking atoms 3 and 5 satisfy Jacobi's identity, Q5² = Pr5·Ps5 − PA5·Prs5. -/
theorem jacobi_identity_for_five_atom_chain (x PA5 Pr5 Prs5 Ps5 Q5 : ℝ) (ePA5 : PA5 = x ^ 5 - 4 * x ^ 3 + 3 * x)
    (ePr5 : Pr5 = x ^ 4 - 2 * x ^ 2 + 1) (ePrs5 : Prs5 = x ^ 3 - x)
    (ePs5 : Ps5 = x ^ 4 - 3 * x ^ 2 + 1) (eQ5 : Q5 = x ^ 2 - 1) :
    Q5 ^ 2 = Pr5 * Ps5 - PA5 * Prs5 := by
  subst eQ5 ePs5 ePrs5 ePr5 ePA5
  ring

/-- The characteristic polynomial of the chain without atom 3, minus that of the chain without atom 5, equals x². -/
theorem atom_deleted_polynomials_differ_by_x_squared (x Pr5 Ps5 : ℝ) (ePr5 : Pr5 = x ^ 4 - 2 * x ^ 2 + 1) (ePs5 : Ps5 = x ^ 4 - 3 * x ^ 2 + 1) :
    Pr5 - Ps5 = x ^ 2 := by
  subst ePs5 ePr5
  ring

/-- The combination PA5 + Prs5 − (Pr5 + Ps5) of fragment polynomials equals (x² − 2)(x³ − 2x² − x + 1), the factor for the even orbitals of 1,2-divinylbenzene. -/
theorem even_factor_of_1_2_isomer_from_fragment (x FSp PA5 Pr5 Prs5 Ps5 : ℝ) (eFSp : FSp = (x ^ 2 - 2) * (x ^ 3 - 2 * x ^ 2 - x + 1))
    (ePA5 : PA5 = x ^ 5 - 4 * x ^ 3 + 3 * x) (ePr5 : Pr5 = x ^ 4 - 2 * x ^ 2 + 1)
    (ePrs5 : Prs5 = x ^ 3 - x) (ePs5 : Ps5 = x ^ 4 - 3 * x ^ 2 + 1) :
    PA5 + Prs5 - (Pr5 + Ps5) = FSp := by
  subst ePs5 ePrs5 ePr5 ePA5 eFSp
  ring

/-- The combination PA5 + Prs5 + (Pr5 + Ps5) of fragment polynomials equals (x² − 2)(x³ + 2x² − x − 1), the factor for the odd orbitals of 1,2-divinylbenzene. -/
theorem odd_factor_of_1_2_isomer_from_fragment (x FSm PA5 Pr5 Prs5 Ps5 : ℝ) (eFSm : FSm = (x ^ 2 - 2) * (x ^ 3 + 2 * x ^ 2 - x - 1))
    (ePA5 : PA5 = x ^ 5 - 4 * x ^ 3 + 3 * x) (ePr5 : Pr5 = x ^ 4 - 2 * x ^ 2 + 1)
    (ePrs5 : Prs5 = x ^ 3 - x) (ePs5 : Ps5 = x ^ 4 - 3 * x ^ 2 + 1) :
    PA5 + Prs5 + (Pr5 + Ps5) = FSm := by
  subst ePs5 ePrs5 ePr5 ePA5 eFSm
  ring

/-- The combination PA5 − Prs5 − 2·Q5 of fragment polynomials equals (x² − 1)(x³ − 4x − 2), the factor for the even orbitals of 1,4-divinylbenzene. -/
theorem even_factor_of_1_4_isomer_from_fragment (x FTp PA5 Prs5 Q5 : ℝ) (eFTp : FTp = (x ^ 2 - 1) * (x ^ 3 - 4 * x - 2))
    (ePA5 : PA5 = x ^ 5 - 4 * x ^ 3 + 3 * x) (ePrs5 : Prs5 = x ^ 3 - x)
    (eQ5 : Q5 = x ^ 2 - 1) :
    PA5 - Prs5 - 2 * Q5 = FTp := by
  subst eQ5 ePrs5 ePA5 eFTp
  ring

/-- The combination PA5 − Prs5 + 2·Q5 of fragment polynomials equals (x² − 1)(x³ − 4x + 2), the factor for the odd orbitals of 1,4-divinylbenzene. -/
theorem odd_factor_of_1_4_isomer_from_fragment (x FTm PA5 Prs5 Q5 : ℝ) (eFTm : FTm = (x ^ 2 - 1) * (x ^ 3 - 4 * x + 2))
    (ePA5 : PA5 = x ^ 5 - 4 * x ^ 3 + 3 * x) (ePrs5 : Prs5 = x ^ 3 - x)
    (eQ5 : Q5 = x ^ 2 - 1) :
    PA5 - Prs5 + 2 * Q5 = FTm := by
  subst eQ5 ePrs5 ePA5 eFTm
  ring

/-- The factors for the even and odd orbitals of 1,2-divinylbenzene multiply to its characteristic polynomial, x¹⁰ − 10x⁸ + 33x⁶ − 45x⁴ + 24x² − 4. -/
theorem factors_multiply_to_polynomial_of_1_2_isomer (x FSm FSp PolyS : ℝ) (eFSm : FSm = (x ^ 2 - 2) * (x ^ 3 + 2 * x ^ 2 - x - 1))
    (eFSp : FSp = (x ^ 2 - 2) * (x ^ 3 - 2 * x ^ 2 - x + 1))
    (ePolyS : PolyS = x ^ 10 - 10 * x ^ 8 + 33 * x ^ 6 - 45 * x ^ 4 + 24 * x ^ 2 - 4) :
    FSp * FSm = PolyS := by
  subst ePolyS eFSp eFSm
  ring

/-- The factors for the even and odd orbitals of 1,4-divinylbenzene multiply to its characteristic polynomial, x¹⁰ − 10x⁸ + 33x⁶ − 44x⁴ + 24x² − 4. -/
theorem factors_multiply_to_polynomial_of_1_4_isomer (x FTm FTp PolyT : ℝ) (eFTm : FTm = (x ^ 2 - 1) * (x ^ 3 - 4 * x + 2))
    (eFTp : FTp = (x ^ 2 - 1) * (x ^ 3 - 4 * x - 2))
    (ePolyT : PolyT = x ^ 10 - 10 * x ^ 8 + 33 * x ^ 6 - 44 * x ^ 4 + 24 * x ^ 2 - 4) :
    FTp * FTm = PolyT := by
  subst ePolyT eFTp eFTm
  ring

/-- The characteristic polynomial of 1,4-divinylbenzene minus that of 1,2-divinylbenzene equals the perfect square (Pr5 − Ps5)². -/
theorem isomer_polynomials_differ_by_perfect_square (x PolyS PolyT Pr5 Ps5 : ℝ)
    (ePolyS : PolyS = x ^ 10 - 10 * x ^ 8 + 33 * x ^ 6 - 45 * x ^ 4 + 24 * x ^ 2 - 4)
    (ePolyT : PolyT = x ^ 10 - 10 * x ^ 8 + 33 * x ^ 6 - 44 * x ^ 4 + 24 * x ^ 2 - 4)
    (ePr5 : Pr5 = x ^ 4 - 2 * x ^ 2 + 1) (ePs5 : Ps5 = x ^ 4 - 3 * x ^ 2 + 1) :
    PolyT - PolyS = (Pr5 - Ps5) ^ 2 := by
  subst ePs5 ePr5 ePolyT ePolyS
  ring

end HCkelCharacteristicPolynomialsOfAnd
